import Mathlib

/-!
# Diffusion and recoil dissolution of a silicon nanocrystal in SiO₂

A spherical silicon nanocrystal of radius rad, with sk atoms per volume, lies in SiO₂ that holds dissolved excess silicon. This silicon diffuses quasi-steadily with coefficient sd. Ion recoils carry sp atoms per interface area and time from the nanocrystal into the distant oxide.

Concentrations count excess silicon atoms per oxide volume: sc or x far away, si at the interface, se in equilibrium with flat silicon. sw is the far concentration minus se. With the capillary length sl, the interface concentration is taken as se·(1 + sl/rad) in the growth rates.

vo is the oxide volume; tot is the number of silicon atoms in the nanocrystal plus the dissolved excess silicon atoms in the oxide. In the concentration profile, r is the distance from the centre. In the partial fractions, r is the nanocrystal radius, and a1 and b1 are the smaller and larger stationary radii.
-/

open Real

namespace DiffusionAndRecoilDissolutionOfA

/-- The concentration profile sc − (sc − si)·rad/r around the nanocrystal has the slope (sc − si)/rad at the interface. -/
theorem concentration_slope_at_interface (rad sc si : ℝ) (hrad : 0 < rad) (hsc : 0 < sc) (hsi : 0 < si) :
    deriv (fun r ↦ sc - (sc - si) * rad / r) rad = (sc - si) / rad := by
  have hder : HasDerivAt (fun r ↦ sc - (sc - si) * rad / r) _ rad :=
    ((hasDerivAt_const _ ((sc - si) * rad)).fun_div (hasDerivAt_id' _) (by positivity)).const_sub sc
  rw [hder.deriv]
  field_simp
  ring

/-- The fraction r²/((r − a1)(r − b1)) equals 1 plus a term in 1/(r − b1) minus a term in 1/(r − a1), with the coefficients b1²/(b1 − a1) and a1²/(b1 − a1). -/
theorem partial_fractions_with_stationary_radii (r a1 b1 : ℝ) (hr : 0 < r) (ha1 : 0 < a1) (hb1 : 0 < b1) (hne : (r - a1) * (r - b1) ≠ 0)
    (hne1 : (b1 - a1) * (r - b1) ≠ 0) (hne2 : (b1 - a1) * (r - a1) ≠ 0) :
    r ^ 2 / ((r - a1) * (r - b1)) = 1 + b1 ^ 2 / ((b1 - a1) * (r - b1)) - a1 ^ 2 / ((b1 - a1) * (r - a1)) := by
  grind

/-- For one nanocrystal with fixed tot, the derivative of the growth rate with respect to the far concentration, times the derivative of the far concentration with respect to the radius, equals −4π·sd·rad/vo. -/
theorem growth_rate_feedback_through_far_concentration (rad sd sp se sl sk x tot vo : ℝ) (hrad : 0 < rad) (hsd : 0 < sd) (hsp : 0 < sp)
    (hse : 0 < se) (hsl : 0 < sl) (hsk : 0 < sk) (hx : 0 < x) (htot : 0 < tot) (hvo : 0 < vo) :
    deriv (fun x ↦ sd * (x - se - se * sl / rad) / (rad * sk) - sp / sk) x * deriv (fun rad ↦ (tot - sk * 4 * π * rad ^ 3 / 3) / vo) rad = (-4) * π * sd * rad / vo := by
  have hder1 : HasDerivAt (fun x ↦ sd * (x - se - se * sl / rad) / (rad * sk) - sp / sk) _ x :=
    (((((hasDerivAt_id' _).sub_const se).sub_const (se * sl / rad)).const_mul sd).div_const (rad * sk)).sub_const (sp / sk)
  have hder2 : HasDerivAt (fun rad ↦ (tot - sk * 4 * π * rad ^ 3 / 3) / vo) _ rad :=
    (((((hasDerivAt_id' _).fun_pow 3).const_mul (sk * 4 * π)).div_const 3).const_sub tot).div_const vo
  rw [hder1.deriv, hder2.deriv]
  field_simp
  ring

/-- Without recoils and at a fixed far concentration above se, the derivative of the growth rate with respect to the radius, taken at the critical radius se·sl/sw, equals sd·se·sl divided by sk times the cube of that radius. -/
theorem growth_rate_derivative_at_critical_radius_without_recoils (sd se sl sw sk : ℝ) (hsd : 0 < sd) (hse : 0 < se) (hsl : 0 < sl) (hsw : 0 < sw)
    (hsk : 0 < sk) :
    deriv (fun rad ↦ sd * (sw - se * sl / rad) / (rad * sk)) (se * sl / sw) = sd * se * sl / (sk * (se * sl / sw) ^ 3) := by
  have hder : HasDerivAt (fun rad ↦ sd * (sw - se * sl / rad) / (rad * sk)) _ (se * sl / sw) :=
    ((((hasDerivAt_const _ (se * sl)).fun_div (hasDerivAt_id' _) (by positivity)).const_sub sw).const_mul sd).fun_div ((hasDerivAt_id' _).mul_const sk) (by positivity)
  rw [hder.deriv]
  field_simp
  ring

end DiffusionAndRecoilDissolutionOfA
